import Mathlib

/-!
# Coverage and apparent activation energy in HF attack on native oxide

HF gas at fixed pressure p removes native oxide from silicon. The model assumes that the HF coverage of the surface is in equilibrium with the gas, θ = Kp/(1 + Kp) with K = K₀·exp(H/RT), and that the removal rate is r = k₀·exp(−E/RT)·θᵐ while oxide remains. In the theorems, b is the inverse temperature 1/(RT), y is the constant product K₀p, and cov is the coverage θ at b. Hs is the molar heat of adsorption H, positive when heat is released, so the adsorption enthalpy is −Hs. Es is the molar activation energy E in the rate law, and ms is the exponent m of the coverage. The apparent activation energy is −d ln r/db.
-/

open Real

namespace CoverageAndApparentActivationEnergyIn

/-- At fixed pressure, the derivative of the equilibrium coverage with respect to 1/(RT) is the heat of adsorption times the coverage times the uncovered fraction. -/
theorem deriv_coverage_wrt_inverse_temperature (b Hs y cov : ℝ) (hb : 0 < b) (hHs : 0 < Hs) (hy : 0 < y)
    (ecov : cov = y * exp (Hs * b) / (1 + y * exp (Hs * b))) :
    deriv (fun b ↦ y * exp (Hs * b) / (1 + y * exp (Hs * b))) b = Hs * cov * (1 - cov) := by
  subst ecov
  have hder : HasDerivAt (fun b ↦ y * exp (Hs * b) / (1 + y * exp (Hs * b))) _ b :=
    (((hasDerivAt_id' _).const_mul Hs).exp.const_mul y).fun_div ((((hasDerivAt_id' _).const_mul Hs).exp.const_mul y).const_add 1) (by positivity)
  rw [hder.deriv]
  field_simp

/-- The apparent activation energy, computed as the negative derivative of ln(r/k₀) with respect to 1/(RT) at fixed pressure, equals E − mH(1 − θ). -/
theorem apparent_activation_energy_eq (b Es Hs ms y cov : ℝ) (hb : 0 < b) (hEs : 0 < Es) (hHs : 0 < Hs) (hms : 0 < ms)
    (hy : 0 < y) (ecov : cov = y * exp (Hs * b) / (1 + y * exp (Hs * b))) :
    -deriv (fun b ↦ (-Es) * b + ms * log (y * exp (Hs * b) / (1 + y * exp (Hs * b)))) b = Es - ms * Hs * (1 - cov) := by
  subst ecov
  have hder : HasDerivAt (fun b ↦ (-Es) * b + ms * log (y * exp (Hs * b) / (1 + y * exp (Hs * b)))) _ b :=
    ((hasDerivAt_id' _).const_mul (-Es)).fun_add ((((((hasDerivAt_id' _).const_mul Hs).exp.const_mul y).fun_div ((((hasDerivAt_id' _).const_mul Hs).exp.const_mul y).const_add 1) (by positivity)).log (by positivity)).const_mul ms)
  rw [hder.deriv]
  field_simp
  ring

end CoverageAndApparentActivationEnergyIn
